import Mathlib

/-!
# Adatom currents on a growing stepped surface

Atoms land on a crystal surface at rate F per area and diffuse with coefficient D, without desorbing. Straight steps of height a run perpendicular to x, and their edges are perfect sinks. The adatom density is quasi-stationary. On a single terrace of length l, with x measured from one edge, it is F x (l − x)/(2D).

On the larger scale, x is the position along the surface, and the surface slope is m0 + m1 cos(q x), with mean m0, modulation amplitude m1 and wavenumber q; P is its value at x. For slowly varying slope, the smoothed adatom current towards +x is −(F/12) d(ℓ²)/dx, where ℓ is the sink spacing. Without island nucleation, ℓ = a/|P|. With nucleation, a smooth crossover 1/ℓ² = 1/L² + P²/a² is assumed, where L is the sink spacing on a flat region.
-/

open Real

namespace AdatomCurrentsOnAGrowingStepped

/-- For the parabolic adatom density on a terrace, the diffusive flux into the step edge at x = 0 is F l/2, half of what lands on the terrace. -/
theorem edge_flux_eq_half_terrace_deposition (l F D : ℝ) (hl : 0 < l) (hF : 0 < F) (hD : 0 < D) :
    D * deriv (fun x ↦ F * x * (l - x) / (2 * D)) 0 = F * l / 2 := by
  have hder : HasDerivAt (fun x ↦ F * x * (l - x) / (2 * D)) _ 0 :=
    (((hasDerivAt_id' _).const_mul F).fun_mul ((hasDerivAt_id' _).const_sub l)).div_const (2 * D)
  rw [hder.deriv]
  field_simp
  ring

/-- With sink spacing a/|P|, the smoothed adatom current equals F a²/(6 P³) times the x-derivative of the slope, for the sinusoidally modulated slope wherever it is nonzero. -/
theorem current_without_nucleation_for_sinusoidal_slope (x F a q m0 m1 P : ℝ) (hx : 0 < x) (hF : 0 < F) (ha : 0 < a) (hq : 0 < q) (hm0 : 0 < m0)
    (hm1 : 0 < m1) (hne : (m0 + m1 * cos (q * x)) ^ 2 ≠ 0) (hne1 : 6 * P ^ 3 ≠ 0)
    (eP : P = m0 + m1 * cos (q * x)) :
    (-(F * a ^ 2 / 12)) * deriv (fun x ↦ 1 / (m0 + m1 * cos (q * x)) ^ 2) x = F * a ^ 2 * deriv (fun x ↦ m0 + m1 * cos (q * x)) x / (6 * P ^ 3) := by
  subst eP
  have hder1 : HasDerivAt (fun x ↦ 1 / (m0 + m1 * cos (q * x)) ^ 2) _ x :=
    (hasDerivAt_const _ 1).fun_div (((((hasDerivAt_id' _).const_mul q).cos.const_mul m1).const_add m0).fun_pow 2) hne
  have hder2 : HasDerivAt (fun x ↦ m0 + m1 * cos (q * x)) _ x :=
    (((hasDerivAt_id' _).const_mul q).cos.const_mul m1).const_add m0
  rw [hder1.deriv, hder2.deriv]
  grind

/-- With the crossover sink spacing, the smoothed adatom current equals F L⁴ P/(6 a² (1 + L² P²/a²)²) times the x-derivative of the slope, for the sinusoidally modulated slope. -/
theorem current_with_nucleation_for_sinusoidal_slope (x F a L q m0 m1 P : ℝ) (hx : 0 < x) (hF : 0 < F) (ha : 0 < a) (hL : 0 < L) (hq : 0 < q)
    (hm0 : 0 < m0) (hm1 : 0 < m1) (hne : a ^ 2 + L ^ 2 * (m0 + m1 * cos (q * x)) ^ 2 ≠ 0)
    (hne1 : 6 * a ^ 2 * (1 + L ^ 2 * P ^ 2 / a ^ 2) ^ 2 ≠ 0) (eP : P = m0 + m1 * cos (q * x)) :
    (-(F / 12)) * deriv (fun x ↦ a ^ 2 * L ^ 2 / (a ^ 2 + L ^ 2 * (m0 + m1 * cos (q * x)) ^ 2)) x = F * L ^ 4 * P * deriv (fun x ↦ m0 + m1 * cos (q * x)) x / (6 * a ^ 2 * (1 + L ^ 2 * P ^ 2 / a ^ 2) ^ 2) := by
  subst eP
  have hder1 : HasDerivAt (fun x ↦ a ^ 2 * L ^ 2 / (a ^ 2 + L ^ 2 * (m0 + m1 * cos (q * x)) ^ 2)) _ x :=
    (hasDerivAt_const _ (a ^ 2 * L ^ 2)).fun_div (((((((hasDerivAt_id' _).const_mul q).cos.const_mul m1).const_add m0).fun_pow 2).const_mul (L ^ 2)).const_add (a ^ 2)) hne
  have hder2 : HasDerivAt (fun x ↦ m0 + m1 * cos (q * x)) _ x :=
    (((hasDerivAt_id' _).const_mul q).cos.const_mul m1).const_add m0
  rw [hder1.deriv, hder2.deriv]
  field_simp
  ring

end AdatomCurrentsOnAGrowingStepped
